import Mathlib

/-!
# Vapour pressure and deposit profile of ZrCl₄ in a cooled trap inlet

Nitrogen carrying dilute ZrCl₄ enters a cooled trap inlet just saturated, at partial pressure p₀. At distance x downstream, the saturation pressure at the wall is taken as pₛ = p₀ exp(−x/b), with decay length b. Assume steady plug flow without axial diffusion and condensation only at the wall, with flux K(p − pₛ), where p is the ZrCl₄ partial pressure. The mole balance is dp/dx = −(p − pₛ)/a. Here a = F/(PwK) is the relaxation length of wall uptake; carrier molar flow F, total pressure P, perimeter w and uptake coefficient K are constant.

In the theorems, pg is the relative pressure p/p₀, exp(−x/b) is pₛ/p₀, and prof is the deposit profile: deposited mass per area divided by MtFp₀/(Pw), with molar mass M and exposure time t. Both pg and prof are given by explicit formulas; x, a and b are positive, and a ≠ b.
-/

open Real

namespace VapourPressureAndDepositProfileOf

/-- The relative partial pressure pg = [b exp(−x/b) − a exp(−x/a)]/(b − a) satisfies the mole balance: its derivative with respect to x equals −(pg − exp(−x/b))/a. -/
theorem pressure_profile_satisfies_mole_balance (x a b pg : ℝ) (hx : 0 < x) (ha : 0 < a) (hb : 0 < b) (hne : b - a ≠ 0)
    (epg : pg = (b * exp ((-x) / b) - a * exp ((-x) / a)) / (b - a)) :
    deriv (fun x ↦ (b * exp ((-x) / b) - a * exp ((-x) / a)) / (b - a)) x = (-(pg - exp ((-x) / b))) / a := by
  subst epg
  have hder : HasDerivAt (fun x ↦ (b * exp ((-x) / b) - a * exp ((-x) / a)) / (b - a)) _ x :=
    ((((hasDerivAt_id' _).fun_neg.div_const b).exp.const_mul b).fun_sub (((hasDerivAt_id' _).fun_neg.div_const a).exp.const_mul a)).div_const (b - a)
  rw [hder.deriv]
  field_simp
  ring

/-- For this pressure profile, the relative excess over saturation, pg − exp(−x/b), divided by the relaxation length a equals the deposit profile prof = [exp(−x/b) − exp(−x/a)]/(b − a). -/
theorem excess_over_saturation_div_relaxation_length_eq_deposit_profile (x a b pg prof : ℝ) (hx : 0 < x) (ha : 0 < a) (hb : 0 < b) (hne : b - a ≠ 0)
    (epg : pg = (b * exp ((-x) / b) - a * exp ((-x) / a)) / (b - a))
    (eprof : prof = (exp ((-x) / b) - exp ((-x) / a)) / (b - a)) :
    (pg - exp ((-x) / b)) / a = prof := by
  subst eprof epg
  field_simp
  ring

end VapourPressureAndDepositProfileOf
